import Mathlib

/-!
# Beryllium-like ions: algebra of an energy lower bound and of the optimised orbital charge

Four electrons around a nucleus of charge Zs have, in atomic units with lengths measured in 1/Zs, the Hamiltonian Zs²H₀ + Zs·V (H₀ hydrogenic, V the repulsion). The lowest level of H₀, a gap gs below the next, contains two ¹S states, 1s²2s² and 1s²2p². On their span, Mn is the largest norm of VΦ for normalised Φ, and ep (in the lower-bound identities) is the larger eigenvalue of V's matrix. A normalised ¹S wavefunction has amplitude qs outside this span; y = Zs·qs and kap = gs − ep/Zs.

With hydrogenic orbitals of common effective charge ζ, the energy is 5ζ²/4 − 5Zs·ζ/2 + ζ·ep, where ep now denotes the mean repulsion at ζ = 1; the optimum is ζ = Zs − 2ep/5. This repulsion coefficient is eA for 1s²2s² alone and eM for the best mixture. The energy expressions are premises; all variables are positive.
-/

open Real

namespace BerylliumLikeIonsAlgebraOfAn

/-- The terms of the energy lower bound that depend on the amplitude qs, namely Zs²·gs·qs² from the gap and −Zs(ep·qs² + 2Mn·qs) from the repulsion, add up to (gs − ep/Zs)(Zs·qs)² − 2Mn(Zs·qs). -/
theorem lower_bound_terms_in_scaled_amplitude (Zs ep Mn gs qs : ℝ) (hZs : 0 < Zs) (hep : 0 < ep) (hMn : 0 < Mn) (hgs : 0 < gs)
    (hqs : 0 < qs) :
    Zs ^ 2 * gs * qs ^ 2 + Zs * ((-ep) * qs ^ 2 - 2 * Mn * qs) = (gs - ep / Zs) * (Zs * qs) ^ 2 - 2 * Mn * (Zs * qs) := by
  field_simp
  ring

/-- For positive kap, the terms kap·y² − 2Mn·y of the lower bound equal kap(y − Mn/kap)² − Mn²/kap. -/
theorem lower_bound_terms_completed_square (kap y Mn : ℝ) (hkap : 0 < kap) (hy : 0 < y) (hMn : 0 < Mn) :
    kap * y ^ 2 - 2 * Mn * y = kap * (y - Mn / kap) ^ 2 - Mn ^ 2 / kap := by
  field_simp
  ring

/-- At the effective charge ζ = Zs − 2ep/5, the kinetic energy 5ζ²/4, the nuclear attraction −5Zs·ζ/2 and the repulsion ζ·ep add up to −5Zs²/4 + ep·Zs − ep²/5. -/
theorem energy_at_optimised_effective_charge (Zs ep : ℝ) (hZs : 0 < Zs) (hep : 0 < ep) :
    5 * (Zs - 2 * ep / 5) ^ 2 / 4 - 5 * Zs * (Zs - 2 * ep / 5) / 2 + (Zs - 2 * ep / 5) * ep = (-5) * Zs ^ 2 / 4 + ep * Zs - ep ^ 2 / 5 := by
  ring

/-- With each energy given by −5ζ²/4 at its own effective charge, ζ = Zs − 2eA/5 for one configuration and ζ = Zs − 2eM/5 for two, the one-configuration energy minus the two-configuration energy equals (eA − eM)(Zs − (eA + eM)/5). -/
theorem two_configuration_gain_at_optimised_charges (Zs eA eM : ℝ) (hZs : 0 < Zs) (heA : 0 < eA) (heM : 0 < eM) :
    (-5) * (Zs - 2 * eA / 5) ^ 2 / 4 + 5 * (Zs - 2 * eM / 5) ^ 2 / 4 = (eA - eM) * (Zs - (eA + eM) / 5) := by
  ring

end BerylliumLikeIonsAlgebraOfAn
